import Mathlib

/-!
# Screened Interaction in a Polarisable Sheet between Dielectrics

A polarisable sheet of zero thickness lies between two identical dielectric half-spaces. kk = √(ε∥ε⊥) is formed from their relative dielectric constants in the plane and normal to it; vacuum has kk = 1. q is the magnitude of the in-plane wave vector. s0 = χ/(2ε₀) is the screening length of the sheet, where χE is its dipole moment per area in an in-plane field E. sig is the Fourier component of the external sheet charge density divided by ε₀, and phiq is that of the potential in the sheet.

In the comparison with vacuum, x = s0·q. In the partial fractions, an electron–hole pair in the sheet has a trial wave function proportional to exp(−r/a), with r the electron–hole distance; there x = q·a/2 and m = kk·a/(2·s0).
-/

open Real

namespace ScreenedInteractionInAPolarisableSheet

/-- The potential sig/(2q(kk + s0·q)) satisfies Gauss's law for the sheet, in which the displacement leaving both faces equals the external charge plus the bound charge of the sheet (all divided by ε₀). -/
theorem screened_potential_satisfies_gauss_law (q kk s0 sig phiq : ℝ) (hq : 0 < q) (hkk : 0 < kk) (hs0 : 0 < s0) (hsig : 0 < sig)
    (ephiq : phiq = sig / (2 * q * (kk + s0 * q))) :
    2 * kk * q * phiq = sig - 2 * s0 * q ^ 2 * phiq := by
  subst ephiq
  field_simp
  ring

/-- The factor 1/(kk + x) of the screened interaction minus its vacuum value 1/(1 + x) equals −(kk − 1)/((kk + x)(1 + x)). -/
theorem screening_integrand_difference_from_vacuum (kk x : ℝ) (hkk : 0 < kk) (hx : 0 < x) :
    1 / (kk + x) - 1 / (1 + x) = (-(kk - 1)) / ((kk + x) * (1 + x)) := by
  field_simp
  ring

/-- The rational factor 1/((m + x)(1 + x²)) in the integrand of the pair's mean interaction splits into partial fractions with denominators m + x and 1 + x², with the common prefactor 1/(1 + m²). -/
theorem pair_interaction_partial_fractions (x m : ℝ) (hx : 0 < x) (hm : 0 < m) :
    1 / ((m + x) * (1 + x ^ 2)) = (1 / (m + x) + (m - x) / (1 + x ^ 2)) / (1 + m ^ 2) := by
  field_simp
  ring

end ScreenedInteractionInAPolarisableSheet
